import Mathlib

/-!
# Coupling ratios in a model flash array from the cumulants of a threshold distribution

In a model flash array, a victim cell's threshold shifts linearly as its neighbours are programmed. Each neighbour is raised by k level spacings, with k independent and uniform on 0, …, Ms − 1; Ms is the number of levels. A coupling ratio is the victim's shift per unit threshold change of a neighbour. On the next word line, the facing cell has ratio gb and the two diagonal cells each have ratio gc.

These three cells change the victim's mean, variance and fourth cumulant in proportion to p = gb + 2gc, q = gb² + 2gc² and gb⁴ + 2gc⁴, respectively. With δ = gb − gc ≠ 0, first-order errors in p and q give dgb = (dq − 2gc·dp)/(2δ) and dgc = (2gb·dp − dq)/(4δ). The theorems are algebraic steps in finding the ratios and propagating their errors.
-/

open Real

namespace CouplingRatiosInAModelFlash

/-- With the central moments μ₂ = (Ms² − 1)/12 and μ₄ = (Ms² − 1)(3Ms² − 7)/240 of the level index k, the fourth cumulant μ₄ − 3μ₂² equals −(Ms⁴ − 1)/120. -/
theorem fourth_cumulant_of_uniform_levels_from_central_moments (Ms : ℝ) (hMs : 0 < Ms) :
    (Ms ^ 2 - 1) * (3 * Ms ^ 2 - 7) / 240 - 3 * ((Ms ^ 2 - 1) / 12) ^ 2 = (-(Ms ^ 4 - 1)) / 120 := by
  ring

/-- For positive facing and diagonal ratios, the combinations p = gb + 2gc and q = gb² + 2gc² satisfy 3q − p² = 2(gb − gc)². -/
theorem three_q_sub_p_sq_eq_twice_sq_coupling_difference (gb gc : ℝ) (hgb : 0 < gb) (hgc : 0 < gc) :
    3 * (gb ^ 2 + 2 * gc ^ 2) - (gb + 2 * gc) ^ 2 = 2 * (gb - gc) ^ 2 := by
  ring

/-- For distinct positive ratios, the coefficient of dq in the first-order change of gb⁴ + 2gc⁴, namely 4gb³/(2δ) − 8gc³/(4δ), simplifies to 2(gb² + gb·gc + gc²). -/
theorem dq_coefficient_of_fourth_power_sum (gb gc : ℝ) (hgb : 0 < gb) (hgc : 0 < gc) (hne : 2 * (gb - gc) ≠ 0)
    (hne1 : 4 * (gb - gc) ≠ 0) :
    4 * gb ^ 3 / (2 * (gb - gc)) - 8 * gc ^ 3 / (4 * (gb - gc)) = 2 * (gb ^ 2 + gb * gc + gc ^ 2) := by
  grind

/-- For distinct positive ratios, the coefficient of dp in the first-order change of gb⁴ + 2gc⁴, namely −4gb³·gc/δ + 8gc³·gb/(2δ), simplifies to −4gb·gc·(gb + gc). -/
theorem dp_coefficient_of_fourth_power_sum (gb gc : ℝ) (hgb : 0 < gb) (hgc : 0 < gc) (hne : gb - gc ≠ 0) (hne1 : 2 * (gb - gc) ≠ 0) :
    (-4) * gb ^ 3 * gc / (gb - gc) + 8 * gc ^ 3 * gb / (2 * (gb - gc)) = (-4) * gb * gc * (gb + gc) := by
  field_simp
  ring

end CouplingRatiosInAModelFlash
